import Mathlib

/-!
# The ratio of right-angle Compton asymmetries as a function of the electron's anomalous moment

Circularly polarised photons of energy ω scatter through 90° off free, spin-polarised electrons at rest, of mass m (ħ = c = 1). The variable a is the anomaly in g = 2(1 + a), taken positive in the theorems. Y_L and Y_T are the cross-section asymmetries under reversal of the photon helicity, with the electron spin along the incident and the scattered photon direction respectively. The premise is a low-energy model that drops relative order αx², where x = ω/m and α is the fine-structure constant. It gives Y_L = P·x̃·a and Y_T = −P·x̃·(1 + a)², where x̃ = x/(1 + x + x²) and P is the product of the photon and electron polarisations, the same for both asymmetries. The theorems concern the ratio R = −Y_L/Y_T = a/(1 + a)², from which a is inferred.
-/

open Real

namespace TheRatioOfRightAngleCompton

/-- For a > 0, the asymmetry ratio R = a/(1 + a)² keeps its value when the anomaly a is replaced by 1/a. -/
theorem asymmetry_ratio_invariant_under_reciprocal_anomaly (a : ℝ) (ha : 0 < a) :
    1 / a / (1 + 1 / a) ^ 2 = a / (1 + a) ^ 2 := by
  field_simp
  ring

/-- For a > 0, the derivative of the asymmetry ratio R = a/(1 + a)² with respect to the anomaly a is (1 − a)/(1 + a)³. -/
theorem derivative_of_asymmetry_ratio_with_respect_to_anomaly (a : ℝ) (ha : 0 < a) :
    deriv (fun a ↦ a / (1 + a) ^ 2) a = (1 - a) / (1 + a) ^ 3 := by
  have hder : HasDerivAt (fun a ↦ a / (1 + a) ^ 2) _ a :=
    (hasDerivAt_id' _).fun_div (((hasDerivAt_id' _).const_add 1).fun_pow 2) (by positivity)
  rw [hder.deriv]
  field_simp
  ring

end TheRatioOfRightAngleCompton
